import Mathlib

/-!
# Mode-coupling relaxation rate of composition fluctuations in a critical binary liquid

In a binary liquid near its critical point, thermal shear flow relaxes composition fluctuations. The premises are Ornstein–Zernike statics, model H dynamics, one-loop closure with constant shear viscosity η_s, and fast momentum relaxation.

For wave number k and correlation length ξ, let x = kξ, and let u be the cosine of the angle between the wave vector and the separation of two correlated points. The mode-coupling rate is then k_BT/(η_s ξ³) times x²(1 + x²)J(x)/(16π), where J(x) is the integral of (1 + u²)/(1 + x²u²) over u from −1 to 1. Jx stands for J(x) and Kx for the Kawasaki function K(x); their closed forms enter as hypotheses.

The symbol q denotes the wave number k. The rate tends to the Stokes–Einstein form k_BT q²/(6πη_s ξ) for x ≪ 1 and equals k_BT q³/(16η_s) at the critical point.
-/

open Real

namespace ModeCouplingRelaxationRateOfComposition

/-- For x > 0, the angular integrand (1 + u²)/(1 + x²u²) of the mode-coupling rate splits into 1/x² plus (1 − 1/x²)/(1 + x²u²). -/
theorem angular_integrand_polynomial_division (x u : ℝ) (hx : 0 < x) (hne : 1 + x ^ 2 * u ^ 2 ≠ 0) :
    (1 + u ^ 2) / (1 + x ^ 2 * u ^ 2) = 1 / x ^ 2 + (1 - 1 / x ^ 2) / (1 + x ^ 2 * u ^ 2) := by
  field_simp
  ring

/-- For x > 0, given Jx = (2/x²)[1 + (x − 1/x) arctan x] and Kx = (3/4)[1 + x² + (x³ − 1/x) arctan x], the mode-coupling rate x²(1 + x²)Jx/(16π), in units of k_BT/(η_s ξ³), equals Kx/(6π). -/
theorem mode_coupling_rate_in_kawasaki_form (x Jx Kx : ℝ) (hx : 0 < x) (eJx : Jx = 2 / x ^ 2 * (1 + (x - 1 / x) * arctan x))
    (eKx : Kx = 3 / 4 * (1 + x ^ 2 + (x ^ 3 - 1 / x) * arctan x)) :
    x ^ 2 * (1 + x ^ 2) * Jx / (16 * π) = Kx / (6 * π) := by
  subst eKx eJx
  field_simp
  ring

/-- For wave number q > 0, the Stokes–Einstein rate q²/(6πξ) with ξ replaced by 8/(3πq) equals the critical rate q³/16, both with the common factor k_BT/η_s omitted. -/
theorem stokes_einstein_rate_at_effective_length_eq_critical_rate (q : ℝ) (hq : 0 < q) :
    q ^ 2 / (6 * π * (8 / (3 * π * q))) = q ^ 3 / 16 := by
  field_simp
  ring

end ModeCouplingRelaxationRateOfComposition
